import Mathlib

/-!
# Current density and Henderson potential at a liquid junction

Two ideal, fully dissociated, electrically neutral solutions a and b meet along x at uniform temperature, with constant, positive electrical mobilities.

In the first theorem, ions 1, 2, 3 have charge numbers +2, +1, −1 (for example Sn²⁺, H⁺, CH₃SO₃⁻), mobilities u1, u2, u3, molar concentrations c1, c2, c3, gradients g1, g2, g3 (dcᵢ/dx) and molar fluxes J1, J2, J3. Fa is Faraday's constant, q is RT, p is the potential gradient dφ/dx, and w is the liquid's velocity. Each flux is assumed to be the sum of flow, diffusion and migration terms.

The second theorem concerns one 1:1 salt with cation mobility vp, anion mobility vm and concentrations ca, cb in a and b. Henderson's expression for φ_b − φ_a, which assumes zero current and linear mixing, is taken as given, in units of RT/F; log is the natural logarithm.
-/

open Real

namespace CurrentDensityAndHendersonPotentialAt

/-- For the given fluxes and neutrality, c3 = 2·c1 + c2, the current density Fa·(2·J1 + J2 − J3) equals the diffusion term −q·(u1·g1 + u2·g2 − u3·g3) minus the conductivity Fa·(2·u1·c1 + u2·c2 + u3·c3) times the potential gradient p. The flow velocity w drops out. -/
theorem current_density_independent_of_flow (u1 u2 u3 c1 c2 q Fa g1 g2 g3 p w J1 J2 c3 J3 : ℝ) (hu1 : 0 < u1) (hu2 : 0 < u2)
    (hu3 : 0 < u3) (hc1 : 0 < c1) (hc2 : 0 < c2) (hq : 0 < q) (hFa : 0 < Fa)
    (eJ1 : J1 = c1 * w - u1 / (2 * Fa) * (q * g1 + 2 * Fa * c1 * p))
    (eJ2 : J2 = c2 * w - u2 / Fa * (q * g2 + Fa * c2 * p)) (ec3 : c3 = 2 * c1 + c2)
    (eJ3 : J3 = c3 * w - u3 / Fa * (q * g3 - Fa * c3 * p)) :
    Fa * (2 * J1 + J2 - J3) = (-q) * (u1 * g1 + u2 * g2 - u3 * g3) - Fa * p * (2 * u1 * c1 + u2 * c2 + u3 * c3) := by
  subst eJ3 ec3 eJ2 eJ1
  field_simp
  ring

/-- For a single 1:1 salt at two different concentrations, Henderson's expression in units of RT/F simplifies to (vp − vm)/(vp + vm) · ln(ca/cb). -/
theorem henderson_expression_for_single_one_one_salt (vp vm ca cb : ℝ) (hvp : 0 < vp) (hvm : 0 < vm) (hca : 0 < ca) (hcb : 0 < cb)
    (hne : (vp + vm) * (cb - ca) ≠ 0) :
    (vp - vm) * (cb - ca) / ((vp + vm) * (cb - ca)) * log ((vp + vm) * ca / ((vp + vm) * cb)) = (vp - vm) / (vp + vm) * log (ca / cb) := by
  grind

end CurrentDensityAndHendersonPotentialAt
